import Mathlib

/-!
# Length sums for locally placed wires on a gate array

Logic gates on a chip form an unbounded square array. A wire from a given gate ends on another gate, and each site at distance l ≥ 1, the sum of its x and y distances in gate pitches, is chosen with a probability proportional to rˡ. The decay factor r lies between 0 and 1. Since 4l sites lie at distance l, the mean wire length in gate pitches is the ratio of the sums Σ l² rˡ and Σ l rˡ over l ≥ 1. Both follow from the geometric series Σ rˡ = 1/(1 − r) over l ≥ 0, because the operator r d/dr multiplies each term rˡ by l.
-/

open Real

namespace LengthSumsForLocallyPlacedWires

/-- Applying r d/dr to 1/(1 − r), the closed form of the geometric series, gives r/(1 − r)². -/
theorem r_mul_deriv_one_div_one_sub (r : ℝ) (hr : 0 < r) (hne : 1 - r ≠ 0) (hne1 : (1 - r) ^ 2 ≠ 0) :
    r * deriv (fun r ↦ 1 / (1 - r)) r = r / (1 - r) ^ 2 := by
  have hder : HasDerivAt (fun r ↦ 1 / (1 - r)) _ r :=
    (hasDerivAt_const _ 1).fun_div ((hasDerivAt_id' _).const_sub 1) hne
  rw [hder.deriv]
  ring

/-- Applying r d/dr to r/(1 − r)², the closed form of Σ l rˡ, gives r(1 + r)/(1 − r)³. -/
theorem r_mul_deriv_div_one_sub_sq (r : ℝ) (hr : 0 < r) (hne : (1 - r) ^ 2 ≠ 0) (hne1 : (1 - r) ^ 3 ≠ 0) :
    r * deriv (fun r ↦ r / (1 - r) ^ 2) r = r * (1 + r) / (1 - r) ^ 3 := by
  have hder : HasDerivAt (fun r ↦ r / (1 - r) ^ 2) _ r :=
    (hasDerivAt_id' _).fun_div (((hasDerivAt_id' _).const_sub 1).fun_pow 2) hne
  rw [hder.deriv]
  grind

end LengthSumsForLocallyPlacedWires
